import Mathlib

/-!
# Body capacitance of a circular wire

An infinite wire of radius Rw and permittivity es holds electrons in one subband, with charge −Q per length. With x = r/Rw, their density has the Q-independent shape 1 + a(1−2x²), |a| ≤ 1. Poisson's equation gives the potential drop from the surface inward, v(x) = Q/(2π·es)·((1−x²)/2 + a(1−x²)²/4). The inverse body capacitance, the Q-derivative of the charge-weighted drop, is Jm/(2π·es), where Jm = ∫₀¹ P²/x dx and P(x) is the enclosed charge fraction. Capacitances are per length.

Under a coaxial gate, Ca and Cc are the two electrostatic series capacitances (oxide and body), and Sinv = 1/Ca + 1/Cc. Qv is the charge magnitude per length at gate voltage Vg, measured from threshold. Its assumed form solves Vg = Sinv·Qv + (Qv/Kq)², where Kq is a constant and (Qv/Kq)² is the Fermi level's height above the subband edge, in volts.
-/

open Real

namespace BodyCapacitanceOfACircularWire

/-- The model's potential drop v is zero at the surface r = Rw, for every shape parameter a. -/
theorem potential_drop_vanishes_at_surface (Rw Q es a : ℝ) (hRw : 0 < Rw) (hQ : 0 < Q) (hes : 0 < es) :
    Q / (2 * π * es) * ((1 - (Rw / Rw) ^ 2) / 2 + a * ((1 - (Rw / Rw) ^ 2) ^ 2 / 4)) = 0 := by
  field_simp
  ring

/-- Given Jm = 1/4 + a/6 + a²/24, the inverse body capacitance Jm/(2π·es) equals (1 + 2a/3 + a²/6)/(8π·es). -/
theorem inverse_body_capacitance_in_shape_parameter (es a Jm : ℝ) (hes : 0 < es) (eJm : Jm = 1 / 4 + a / 6 + a ^ 2 / 24) :
    Jm / (2 * π * es) = (1 + 2 * a / 3 + a ^ 2 / 6) / (8 * π * es) := by
  subst eJm
  ring

/-- For uniform charge (a = 0), the model's potential drop from the surface to the axis is Q/(4π·es). -/
theorem axis_potential_drop_for_uniform_charge (Rw Q es : ℝ) (hRw : 0 < Rw) (hQ : 0 < Q) (hes : 0 < es) :
    Q / (2 * π * es) * ((1 - (0 / Rw) ^ 2) / 2 + 0 * ((1 - (0 / Rw) ^ 2) ^ 2 / 4)) = Q / (4 * π * es) := by
  ring

/-- For the charge Qv = (Kq²/2)(√(Sinv² + 4Vg/Kq²) − Sinv), with Vg, Kq, Ca and Cc positive and dQv/dVg nonzero, the inverse gate capacitance 1/(dQv/dVg) equals 1/Ca + 1/Cc + 2Qv/Kq². The last term is the inverse quantum capacitance for this assumed form of the charge. -/
theorem inverse_gate_capacitance_is_series_sum (Vg Kq Ca Cc Sinv Qv : ℝ) (hVg : 0 < Vg) (hKq : 0 < Kq) (hCa : 0 < Ca) (hCc : 0 < Cc)
    (hne : deriv (fun Vg ↦ Kq ^ 2 / 2 * (√((1 / Ca + 1 / Cc) ^ 2 + 4 * Vg / Kq ^ 2) - (1 / Ca + 1 / Cc))) Vg ≠ 0)
    (eSinv : Sinv = 1 / Ca + 1 / Cc)
    (eQv : Qv = Kq ^ 2 / 2 * (√(Sinv ^ 2 + 4 * Vg / Kq ^ 2) - Sinv)) :
    1 / deriv (fun Vg ↦ Kq ^ 2 / 2 * (√((1 / Ca + 1 / Cc) ^ 2 + 4 * Vg / Kq ^ 2) - (1 / Ca + 1 / Cc))) Vg = 1 / Ca + 1 / Cc + 2 * Qv / Kq ^ 2 := by
  subst eQv eSinv
  have hder : HasDerivAt (fun Vg ↦ Kq ^ 2 / 2 * (√((1 / Ca + 1 / Cc) ^ 2 + 4 * Vg / Kq ^ 2) - (1 / Ca + 1 / Cc))) _ Vg :=
    ((((((hasDerivAt_id' _).const_mul 4).div_const (Kq ^ 2)).const_add ((1 / Ca + 1 / Cc) ^ 2)).sqrt (by positivity)).sub_const (1 / Ca + 1 / Cc)).const_mul (Kq ^ 2 / 2)
  rw [hder.deriv]
  field_simp
  ring

end BodyCapacitanceOfACircularWire
